import Mathlib

/-!
# Maxwell viscoelasticity: shear stress and transverse modes around the shear-wave gap

A classical fluid with pair forces flows weakly along x, varying along z. Its stress responds linearly and locally and relaxes exponentially with time constant tau (Maxwell model). With c the high-frequency shear-wave speed, transverse modes of wavenumber k propagate only above k_g = 1/(2c·tau); xr is k/k_g. Inside the gap (xr < 1), Gs and Gf are the slow and fast decay rates; beyond it, Om = c√(k² − k_g²) is the angular frequency. C(k,t) is the normalized transverse current correlation function at time t.

Microscopically, a shear strain g maps x to x + g·z and pz to pz − g·px. Here m is a particle's mass, px and pz its momentum components, and x, yy, z the components of a pair separation of length rr. The example pair potential is u(r) = exp(−r), in reduced units.
-/

open Real

namespace MaxwellViscoelasticityShearStressAndTransverse

/-- For the pair potential u(r) = exp(−r) and a separation with positive components, the strain derivative at zero strain of one particle's kinetic energy in x and z plus one pair's potential energy is −px·pz/m + u′(rr)·x·z/rr, the corresponding terms of the microscopic shear stress. -/
theorem strain_derivative_of_energy_eq_shear_stress_terms (m x z yy px pz rr : ℝ) (hm : 0 < m) (hx : 0 < x) (hz : 0 < z) (hyy : 0 < yy)
    (err : rr = √(x ^ 2 + yy ^ 2 + z ^ 2)) :
    deriv (fun g ↦ (px ^ 2 + (pz - g * px) ^ 2) / (2 * m) + exp (-√((x + g * z) ^ 2 + yy ^ 2 + z ^ 2))) 0 = (-px) * pz / m - exp (-rr) * x * z / rr := by
  subst err
  have hder : HasDerivAt (fun g ↦ (px ^ 2 + (pz - g * px) ^ 2) / (2 * m) + exp (-√((x + g * z) ^ 2 + yy ^ 2 + z ^ 2))) _ 0 :=
    ((((((hasDerivAt_id' _).mul_const px).const_sub pz).fun_pow 2).const_add (px ^ 2)).div_const (2 * m)).fun_add (((((((hasDerivAt_id' _).mul_const z).const_add x).fun_pow 2).add_const (yy ^ 2)).add_const (z ^ 2)).sqrt (by positivity)).fun_neg.exp
  rw [hder.deriv]
  ring

/-- The slow and fast decay rates of the transverse modes inside the gap add up to 1/tau. -/
theorem slow_and_fast_decay_rates_sum_to_inverse_relaxation_time (tau xr Gf Gs : ℝ) (htau : 0 < tau) (hxr : 0 < xr)
    (eGf : Gf = (1 + √(1 - xr ^ 2)) / (2 * tau)) (eGs : Gs = (1 - √(1 - xr ^ 2)) / (2 * tau)) :
    Gs + Gf = 1 / tau := by
  subst eGs eGf
  ring

/-- The damped oscillating expression for C(k,t) beyond the gap, exp(−t/(2·tau))·(cos(Om·t) + sin(Om·t)/(2·Om·tau)), equals 1 at t = 0. -/
theorem correlation_beyond_gap_initial_value_eq_one (tau Om : ℝ) (htau : 0 < tau) (hOm : 0 < Om) :
    exp ((-0) / (2 * tau)) * (cos (Om * 0) + sin (Om * 0) / (2 * Om * tau)) = 1 := by
  norm_num

/-- When the two decay rates differ, the expression for C(k,t) inside the gap, (Gf·exp(−Gs·t) − Gs·exp(−Gf·t))/(Gf − Gs) with the rates written out in xr and tau, has zero time derivative at t = 0. -/
theorem correlation_inside_gap_initial_slope_eq_zero (tau xr : ℝ) (htau : 0 < tau) (hxr : 0 < xr)
    (hne : (1 + √(1 - xr ^ 2)) / (2 * tau) - (1 - √(1 - xr ^ 2)) / (2 * tau) ≠ 0) :
    deriv (fun t ↦ ((1 + √(1 - xr ^ 2)) / (2 * tau) * exp ((-((1 - √(1 - xr ^ 2)) / (2 * tau))) * t) - (1 - √(1 - xr ^ 2)) / (2 * tau) * exp ((-((1 + √(1 - xr ^ 2)) / (2 * tau))) * t)) / ((1 + √(1 - xr ^ 2)) / (2 * tau) - (1 - √(1 - xr ^ 2)) / (2 * tau))) 0 = 0 := by
  have hder : HasDerivAt (fun t ↦ ((1 + √(1 - xr ^ 2)) / (2 * tau) * exp ((-((1 - √(1 - xr ^ 2)) / (2 * tau))) * t) - (1 - √(1 - xr ^ 2)) / (2 * tau) * exp ((-((1 + √(1 - xr ^ 2)) / (2 * tau))) * t)) / ((1 + √(1 - xr ^ 2)) / (2 * tau) - (1 - √(1 - xr ^ 2)) / (2 * tau))) _ 0 :=
    ((((hasDerivAt_id' _).const_mul (-((1 - √(1 - xr ^ 2)) / (2 * tau)))).exp.const_mul ((1 + √(1 - xr ^ 2)) / (2 * tau))).fun_sub (((hasDerivAt_id' _).const_mul (-((1 + √(1 - xr ^ 2)) / (2 * tau)))).exp.const_mul ((1 - √(1 - xr ^ 2)) / (2 * tau)))).div_const ((1 + √(1 - xr ^ 2)) / (2 * tau) - (1 - √(1 - xr ^ 2)) / (2 * tau))
  rw [hder.deriv]
  ring

end MaxwellViscoelasticityShearStressAndTransverse
